import Mathlib

/-!
# Energy of the split-shell 1s1s′ wavefunction for H⁻ and two-electron ions

Two nonrelativistic electrons surround a fixed nucleus of charge Z (H⁻: Z = 1), in atomic units. The singlet trial function is φa(1)φb(2) + φb(1)φa(2), with normalised 1s orbitals of exponents a, b. The closed forms of the integrals are premises: overlap Sab, Coulomb Jab, exchange Kab, and matrix elements haa, hab, hbb of −∇²/2 − Z/r. Eab is the energy expectation value.

With size k = (a+b)/2 and shape u = 4ab/(a+b)², the kinetic energy is k²·tu, the nuclear attraction −2Zk and the electron repulsion k·wu. Du = 1 + u³ equals 1 + Sab²; pu and qu are auxiliary polynomials. For Z > 5/16, ku is the optimal size at fixed u and Eu its energy.

In the last theorem, x is the overlap, A1, A2 are the values of φa at electrons 1, 2, and C1, C2 those of φb.
-/

open Real

namespace EnergyOfTheSplitShellS

/-- The expression a − a³/(a+b)² − a³b/(a+b)³ for the Coulomb integral equals the symmetric form ab(a² + 3ab + b²)/(a+b)³. -/
theorem coulomb_integral_symmetric_form (a b Jab : ℝ) (ha : 0 < a) (hb : 0 < b)
    (eJab : Jab = a * b * (a ^ 2 + 3 * a * b + b ^ 2) / (a + b) ^ 3) :
    a - a ^ 3 / (a + b) ^ 2 - a ^ 3 * b / (a + b) ^ 3 = Jab := by
  subst eJab
  field_simp
  ring

/-- When both exponents equal k, the closed form of the Coulomb integral reduces to 5k/8. -/
theorem coulomb_integral_equal_exponents (k : ℝ) (hk : 0 < k) :
    k * k * (k ^ 2 + 3 * k * k + k ^ 2) / (k + k) ^ 3 = 5 * k / 8 := by
  field_simp
  ring

/-- With the given integrals, the energy quotient (haa + hbb + Jab + 2·Sab·hab + Kab)/(1 + Sab²) equals the closed form Eab, in which Z appears only in the term −Z(a+b). -/
theorem split_shell_energy_closed_form (a b Z Jab Sab Kab Eab haa hab hbb : ℝ) (ha : 0 < a) (hb : 0 < b) (hZ : 0 < Z)
    (eJab : Jab = a * b * (a ^ 2 + 3 * a * b + b ^ 2) / (a + b) ^ 3)
    (eSab : Sab = 8 * (√(a * b)) ^ 3 / (a + b) ^ 3) (eKab : Kab = 5 * (a + b) * Sab ^ 2 / 16)
    (eEab : Eab = (-Z) * (a + b) + ((a ^ 2 + b ^ 2) / 2 + a * b * Sab ^ 2 + Jab + Kab) / (1 + Sab ^ 2))
    (ehaa : haa = a ^ 2 / 2 - Z * a) (ehab : hab = Sab * (a * b - Z * (a + b)) / 2)
    (ehbb : hbb = b ^ 2 / 2 - Z * b) :
    (haa + hbb + Jab + 2 * Sab * hab + Kab) / (1 + Sab ^ 2) = Eab := by
  subst ehbb ehab ehaa eEab eKab eSab eJab
  field_simp
  ring

/-- The kinetic coefficient tu = (2 − u + u⁴)/Du can be written as 2 − u·qu/Du, with qu = 1 + 2u² − u³. -/
theorem kinetic_coefficient_as_difference_from_two (u Du qu tu : ℝ) (hu : 0 < u) (eDu : Du = 1 + u ^ 3) (equ : qu = 1 + 2 * u ^ 2 - u ^ 3)
    (etu : tu = (2 - u + u ^ 4) / Du) :
    tu = 2 - u * qu / Du := by
  subst etu equ eDu
  field_simp
  ring

/-- The kinetic coefficient tu minus its closed-shell value 1 equals (1 − u)(1 − u³)/Du. -/
theorem kinetic_coefficient_minus_closed_shell_value (u Du tu : ℝ) (hu : 0 < u) (eDu : Du = 1 + u ^ 3) (etu : tu = (2 - u + u ^ 4) / Du) :
    tu - 1 = (1 - u) * (1 - u ^ 3) / Du := by
  subst etu eDu
  field_simp
  ring

/-- The closed-shell value 5/8 minus the repulsion coefficient wu equals (1 − u)(5 + u)/(8·Du). -/
theorem closed_shell_value_minus_repulsion_coefficient (u Du pu wu : ℝ) (hu : 0 < u) (eDu : Du = 1 + u ^ 3) (epu : pu = 4 + u + 5 * u ^ 2)
    (ewu : wu = u * pu / (8 * Du)) :
    5 / 8 - wu = (1 - u) * (5 + u) / (8 * Du) := by
  subst ewu epu eDu
  field_simp
  ring

/-- At the size ku = (2Z − wu)/(2·tu), the energy k²·tu − k(2Z − wu) takes the value Eu = −(2Z − wu)²/(4·tu). -/
theorem energy_at_optimal_size (Z u Du tu pu wu Eu ku : ℝ) (hZ : 0 < Z) (hu : 0 < u) (hne : 4 * tu ≠ 0)
    (hne1 : 2 * tu ≠ 0) (eDu : Du = 1 + u ^ 3) (etu : tu = (2 - u + u ^ 4) / Du)
    (epu : pu = 4 + u + 5 * u ^ 2) (ewu : wu = u * pu / (8 * Du))
    (eEu : Eu = (-(2 * Z - wu) ^ 2) / (4 * tu)) (eku : ku = (2 * Z - wu) / (2 * tu)) :
    ku ^ 2 * ((2 - u + u ^ 4) / (1 + u ^ 3)) - ku * (2 * Z - u * (4 + u + 5 * u ^ 2) / (8 * (1 + u ^ 3))) = Eu := by
  subst eku eEu ewu epu etu eDu
  field_simp
  ring

/-- For the closed shell, u = 1, the formula for Eu gives −(Z − 5/16)². -/
theorem closed_shell_energy (Z : ℝ) (hZ : 0 < Z) (hne : 4 * ((2 - 1 + 1 ^ 4) / (1 + 1 ^ 3)) ≠ 0) :
    (-(2 * Z - 1 * (4 + 1 + 5 * 1 ^ 2) / (8 * (1 + 1 ^ 3))) ^ 2) / (4 * ((2 - 1 + 1 ^ 4) / (1 + 1 ^ 3))) = -(Z - 5 / 16) ^ 2 := by
  ring

/-- For the closed shell, u = 1, the formula for ku gives Z − 5/16, the common exponent of both orbitals. -/
theorem closed_shell_exponent (Z : ℝ) (hZ : 0 < Z) (hne : 2 * ((2 - 1 + 1 ^ 4) / (1 + 1 ^ 3)) ≠ 0) :
    (2 * Z - 1 * (4 + 1 + 5 * 1 ^ 2) / (8 * (1 + 1 ^ 3))) / (2 * ((2 - 1 + 1 ^ 4) / (1 + 1 ^ 3))) = Z - 5 / 16 := by
  ring

/-- At u = 0, which corresponds to removing one electron, the formula for Eu gives −Z²/2, the ground-state energy of the one-electron ion. -/
theorem energy_with_one_electron_removed (Z : ℝ) (hZ : 0 < Z) (hne : 4 * ((2 - 0 + 0 ^ 4) / (1 + 0 ^ 3)) ≠ 0)
    (hne1 : 8 * (1 + 0 ^ 3) ≠ 0) (hne2 : 1 + 0 ^ 3 ≠ 0) :
    (-(2 * Z - 0 * (4 + 0 + 5 * 0 ^ 2) / (8 * (1 + 0 ^ 3))) ^ 2) / (4 * ((2 - 0 + 0 ^ 4) / (1 + 0 ^ 3))) = (-Z ^ 2) / 2 := by
  ring

/-- At u = 0, the formula for ku gives 2·ku = Z, where 2·ku is the exponent of the inner orbital. -/
theorem inner_exponent_with_one_electron_removed (Z : ℝ) (hZ : 0 < Z) (hne : 2 * ((2 - 0 + 0 ^ 4) / (1 + 0 ^ 3)) ≠ 0)
    (hne1 : 8 * (1 + 0 ^ 3) ≠ 0) (hne2 : 1 + 0 ^ 3 ≠ 0) :
    2 * ((2 * Z - 0 * (4 + 0 + 5 * 0 ^ 2) / (8 * (1 + 0 ^ 3))) / (2 * ((2 - 0 + 0 ^ 4) / (1 + 0 ^ 3)))) = Z := by
  ring

/-- For a positive overlap x ≠ 1, the combination (1 + x)φ₊(1)φ₊(2) − (1 − x)φ₋(1)φ₋(2) equals the split-shell function φa(1)φb(2) + φb(1)φa(2). The products of the orbitals φ± = (φa ± φb)/√(2(1 ± x)) are written out without square roots. -/
theorem split_shell_as_two_doubly_occupied_configurations (x A1 A2 C1 C2 : ℝ) (hx : 0 < x) (hne : 2 * (1 - x) ≠ 0) :
    (1 + x) * (A1 + C1) * (A2 + C2) / (2 * (1 + x)) - (1 - x) * (A1 - C1) * (A2 - C2) / (2 * (1 - x)) = A1 * C2 + C1 * A2 := by
  grind

end EnergyOfTheSplitShellS
